import Mathlib

/-!
# Point defects in GaAs: As₄ pressure exponents and the error of the vacancy crossover pressure

A GaAs crystal with dilute, neutral, non-interacting defects is in equilibrium with ideal As₄ vapour. Here th is kT and pp is p/p°, the As₄ pressure over a reference pressure. The arsenic chemical potential is (muz + th·ln pp)/4, where muz is that of As₄ at p°. The gallium and arsenic potentials sum to musol, the Gibbs energy per GaAs pair. A defect's log site fraction is minus its formation free energy over th.

In the exponent theorems, g1, g2 and g3 are the crystal's Gibbs energy changes on forming an arsenic vacancy, a gallium vacancy and an arsenic antisite. These, muz and musol are assumed positive.

In the variance theorem, ya and yc are the log site fractions of gallium and arsenic vacancies and xx is ln pp, each averaged over growth runs. There g1 is the variance of each of ya and yc, and g2 that of xx.
-/

open Real

namespace PointDefectsInGaasAsPressure

/-- At fixed temperature, pp times the derivative with respect to pp of the log site fraction of arsenic vacancies equals −1/4. -/
theorem arsenic_vacancy_pressure_exponent (th pp g1 muz : ℝ) (hth : 0 < th) (hpp : 0 < pp) (hg1 : 0 < g1) (hmuz : 0 < muz) :
    pp * deriv (fun pp ↦ (-(g1 + (muz + th * log pp) / 4)) / th) pp = (-1) / 4 := by
  have hder : HasDerivAt (fun pp ↦ (-(g1 + (muz + th * log pp) / 4)) / th) _ pp :=
    ((((((hasDerivAt_id' _).log (by positivity)).const_mul th).const_add muz).div_const 4).const_add g1).fun_neg.div_const th
  rw [hder.deriv]
  field_simp

/-- At fixed temperature, pp times the derivative with respect to pp of the log site fraction of gallium vacancies equals 1/4. -/
theorem gallium_vacancy_pressure_exponent (th pp g2 musol muz : ℝ) (hth : 0 < th) (hpp : 0 < pp) (hg2 : 0 < g2)
    (hmusol : 0 < musol) (hmuz : 0 < muz) :
    pp * deriv (fun pp ↦ (-(g2 + musol - (muz + th * log pp) / 4)) / th) pp = 1 / 4 := by
  have hder : HasDerivAt (fun pp ↦ (-(g2 + musol - (muz + th * log pp) / 4)) / th) _ pp :=
    ((((((hasDerivAt_id' _).log (by positivity)).const_mul th).const_add muz).div_const 4).const_sub (g2 + musol)).fun_neg.div_const th
  rw [hder.deriv]
  field_simp

/-- At fixed temperature, pp times the derivative with respect to pp of the log site fraction of arsenic antisites (arsenic on a gallium site) equals 1/2. -/
theorem arsenic_antisite_pressure_exponent (th pp g3 musol muz : ℝ) (hth : 0 < th) (hpp : 0 < pp) (hg3 : 0 < g3)
    (hmusol : 0 < musol) (hmuz : 0 < muz) :
    pp * deriv (fun pp ↦ (-(g3 - (muz + th * log pp) / 4 + musol - (muz + th * log pp) / 4)) / th) pp = 1 / 2 := by
  have hder : HasDerivAt (fun pp ↦ (-(g3 - (muz + th * log pp) / 4 + musol - (muz + th * log pp) / 4)) / th) _ pp :=
    ((((((((hasDerivAt_id' _).log (by positivity)).const_mul th).const_add muz).div_const 4).const_sub g3).add_const musol).fun_sub (((((hasDerivAt_id' _).log (by positivity)).const_mul th).const_add muz).div_const 4)).fun_neg.div_const th
  rw [hder.deriv]
  field_simp
  ring

/-- Take 2(yc + xx/4 − (ya − xx/4)), the estimate of ln(p/p°) at which the two vacancies are equally numerous. Its squared partial derivatives with respect to ya, yc and xx, weighted by the variances g1, g1 and g2 as for independent errors, sum to 8·g1 + g2. -/
theorem propagated_variance_of_log_crossover_pressure (g1 g2 ya yc xx : ℝ) (hg1 : 0 < g1) (hg2 : 0 < g2) :
    g1 * (deriv (fun ya ↦ 2 * (yc + xx / 4 - (ya - xx / 4))) ya) ^ 2 + g1 * (deriv (fun yc ↦ 2 * (yc + xx / 4 - (ya - xx / 4))) yc) ^ 2 + g2 * (deriv (fun xx ↦ 2 * (yc + xx / 4 - (ya - xx / 4))) xx) ^ 2 = 8 * g1 + g2 := by
  have hder1 : HasDerivAt (fun ya ↦ 2 * (yc + xx / 4 - (ya - xx / 4))) _ ya :=
    (((hasDerivAt_id' _).sub_const (xx / 4)).const_sub (yc + xx / 4)).const_mul 2
  have hder2 : HasDerivAt (fun yc ↦ 2 * (yc + xx / 4 - (ya - xx / 4))) _ yc :=
    (((hasDerivAt_id' _).add_const (xx / 4)).sub_const (ya - xx / 4)).const_mul 2
  have hder3 : HasDerivAt (fun xx ↦ 2 * (yc + xx / 4 - (ya - xx / 4))) _ xx :=
    ((((hasDerivAt_id' _).div_const 4).const_add yc).fun_sub (((hasDerivAt_id' _).div_const 4).const_sub ya)).const_mul 2
  rw [hder1.deriv, hder2.deriv, hder3.deriv]
  ring

end PointDefectsInGaasAsPressure
